import Mathlib

/-!
# Image force at a grounded metal sphere and electron removal energies of an isolated one

A metal sphere of radius R stands in vacuum. In the first theorem it is grounded, and an electron of charge −e is outside it at distance r from the centre. The image charge is then +eR/r, at distance R²/r from the centre.

In the other theorems the sphere is isolated and carries n extra electrons, so its charge is −ne. Its energy relative to the neutral sphere is taken as E(n) = −w n + k n²/(2R), for n from −2 to 1. Here k = e²/(4πε₀), and −w is the chemical potential of the neutral sphere, measured from an electron at rest at infinity. The quadratic term is the field energy of the excess charge sitting at radius R; the remaining energy is assumed linear in n.
-/

open Real

namespace ImageForceAtAGroundedMetal

/-- The attraction between the electron and its image in the grounded sphere, divided by e²/(4πε₀), is (R/r)/(r − R²/r)². This equals R r/(r² − R²)². -/
theorem grounded_sphere_image_force (R r : ℝ) (hR : 0 < R) (hr : 0 < r) (hne : (r - R ^ 2 / r) ^ 2 ≠ 0)
    (hne1 : (r ^ 2 - R ^ 2) ^ 2 ≠ 0) :
    R / r / (r - R ^ 2 / r) ^ 2 = R * r / (r ^ 2 - R ^ 2) ^ 2 := by
  field_simp

/-- In the energy model, taking one electron from the neutral sphere to rest at infinity costs E(−1) − E(0) = w + k/(2R). -/
theorem ionisation_potential_of_isolated_sphere (R k w : ℝ) (hR : 0 < R) (hk : 0 < k) (hw : 0 < w) :
    (-w) * (-1) + k * (-1) ^ 2 / (2 * R) - ((-w) * 0 + k * 0 ^ 2 / (2 * R)) = w + k / (2 * R) := by
  ring

/-- In the energy model, the energy released when an electron at rest at infinity joins the neutral sphere is E(0) − E(1) = w − k/(2R). -/
theorem electron_affinity_of_isolated_sphere (R k w : ℝ) (hR : 0 < R) (hk : 0 < k) (hw : 0 < w) :
    (-w) * 0 + k * 0 ^ 2 / (2 * R) - ((-w) * 1 + k * 1 ^ 2 / (2 * R)) = w - k / (2 * R) := by
  ring

/-- In the energy model, removing a second electron, from the sphere that already carries the charge +e, costs E(−2) − E(−1) = w + 3k/(2R). -/
theorem second_ionisation_energy_of_isolated_sphere (R k w : ℝ) (hR : 0 < R) (hk : 0 < k) (hw : 0 < w) :
    (-w) * (-2) + k * (-2) ^ 2 / (2 * R) - ((-w) * (-1) + k * (-1) ^ 2 / (2 * R)) = w + 3 * k / (2 * R) := by
  ring

end ImageForceAtAGroundedMetal
